import Mathlib

/-!
# Detecting a silicide interlayer between Mo and Si from two thickness readings

A Mo film of thickness ds lies on Si, with a uniform, sharply bounded silicide layer of thickness ta between them. The phase slope of the reflected X-ray amplitude at zero wave-vector transfer (Born approximation) gives the reading ya, modelled as ds + gs·ta. Mo fluorescence without absorption gives the reading yb, modelled as ds + fs·ta. Their errors are independent, zero-mean and Gaussian, with standard deviations sa and sb respectively.

The electron densities of Mo and Si are rM and rS. With ρ_L that of the layer, gs = (ρ_L − rS)/(rM − rS). The coefficient fs is the Mo number density in the layer divided by that in the metal. Unit volume of silicide forms from a volume fs of metal and a volume vol of silicon, so counting electrons gives ρ_L = fs·rM + vol·rS.
-/

open Real

namespace DetectingASilicideInterlayerBetweenMo

/-- For positive sa, sb, gs and fs with gs ≠ fs, the χ² of the two readings equals (ds − D)²/σ_d² + (ta − t)²/s². Here D is the inverse-variance weighted mean of ya − gs·ta and yb − fs·ta, σ_d² = sa²·sb²/(sa² + sb²), t = (ya − yb)/(gs − fs) and s² = (sa² + sb²)/(gs − fs)². -/
theorem chi_squared_completed_square (ds ta ya yb sa sb gs fs : ℝ) (hsa : 0 < sa) (hsb : 0 < sb) (hgs : 0 < gs) (hfs : 0 < fs)
    (hne : gs - fs ≠ 0) :
    (ya - ds - gs * ta) ^ 2 / sa ^ 2 + (yb - ds - fs * ta) ^ 2 / sb ^ 2 = (ds - (sb ^ 2 * (ya - gs * ta) + sa ^ 2 * (yb - fs * ta)) / (sa ^ 2 + sb ^ 2)) ^ 2 * (sa ^ 2 + sb ^ 2) / (sa ^ 2 * sb ^ 2) + (ta - (ya - yb) / (gs - fs)) ^ 2 * (gs - fs) ^ 2 / (sa ^ 2 + sb ^ 2) := by
  field_simp
  ring

/-- For positive fs, vol, rM and rS with rM ≠ rS, and a layer of electron density fs·rM + vol·rS, the X-ray coefficient gs minus the fluorescence coefficient fs equals (fs + vol − 1)·rS/(rM − rS). The factor fs + vol − 1 is the volume of the reactants minus the unit volume of silicide they form. -/
theorem coefficient_difference_from_reaction_volume_change (rS vol fs rM : ℝ) (hrS : 0 < rS) (hvol : 0 < vol) (hfs : 0 < fs) (hrM : 0 < rM)
    (hne : rM - rS ≠ 0) :
    (fs * rM + vol * rS - rS) / (rM - rS) - fs = (fs + vol - 1) * rS / (rM - rS) := by
  field_simp
  ring

end DetectingASilicideInterlayerBetweenMo
